import Mathlib

/-!
# Free-carrier optical depth of a Drude film at fixed sheet resistance

A homogeneous conducting film is lit at normal incidence below its interband threshold. Its electrons follow the Drude model, with one relaxation time for direct current and light. Reflections and interference are excluded, so the single-pass absorptance is 1 − exp(−a), where a is the optical depth.

Zs is the impedance of free space, ns the real part of the refractive index, Rq the sheet resistance, ws the light's angular frequency, ts the relaxation time, ms the effective mass and es the elementary charge; xs stands for ws·ts. All are positive.

The model gives a = Zs/(ns·Rq·(1 + xs²)), the number of carriers per unit area ms/(es²·ts·Rq), and the absorption cross-section per carrier Zs·es²·ts/(ns·ms·(1 + ws²·ts²)). These expressions are taken as given. For xs ≫ 1 and a ≪ 1, the absorptance is approximated by A₀ = Zs/(ns·Rq·xs²).
-/

open Real

namespace FreeCarrierOpticalDepthOfA

/-- The high-frequency, weak-absorption expression A₀ exceeds the optical depth a by exactly A₀/(1 + xs²). -/
theorem reduced_absorptance_sub_optical_depth (ns Zs Rq xs : ℝ) (hns : 0 < ns) (hZs : 0 < Zs) (hRq : 0 < Rq) (hxs : 0 < xs) :
    Zs / (ns * Rq * xs ^ 2) - Zs / (ns * Rq * (1 + xs ^ 2)) = Zs / (ns * Rq * xs ^ 2) / (1 + xs ^ 2) := by
  field_simp
  ring

/-- The number of carriers per unit area times the absorption cross-section per carrier equals the optical depth Zs/(ns·Rq·(1 + ws²·ts²)). The charge and the effective mass cancel in the product. -/
theorem sheet_density_mul_cross_section_eq_optical_depth (ts ws ms es ns Zs Rq : ℝ) (hts : 0 < ts) (hws : 0 < ws) (hms : 0 < ms) (hes : 0 < es)
    (hns : 0 < ns) (hZs : 0 < Zs) (hRq : 0 < Rq) :
    ms / (es ^ 2 * ts * Rq) * (Zs * es ^ 2 * ts / (ns * ms * (1 + ws ^ 2 * ts ^ 2))) = Zs / (ns * Rq * (1 + ws ^ 2 * ts ^ 2)) := by
  field_simp

end FreeCarrierOpticalDepthOfA
